import Mathlib

/-!
# Threshold Shift with Layer Thickness in a Recessed-Gate Gallium Oxide Transistor

A transistor has an n-type gallium oxide channel layer on an insulating base, with an oxide-insulated gate in a recess. The model is one-dimensional, with the source grounded and the drain voltage tending to zero. The donors are uniform and fully ionized, the depleted region holds no mobile charge, and the base is free of charge and field. At threshold the layer under the gate is just fully depleted, which gives the threshold voltage Vf − q·n·a/Cx − q·n·a²/(2·es), called VT in the second theorem.

Here a is the layer thickness remaining under the gate, q the elementary charge, n the donor density, es the permittivity of the layer, Cx the gate oxide capacitance per area, and Vf the flat-band voltage, which is positive and independent of a. The length d is an increase in the remaining thickness.
-/

open Real

namespace ThresholdShiftWithLayerThicknessIn

/-- The derivative of the threshold voltage with respect to the remaining layer thickness a is −q·n·(a/es + 1/Cx). -/
theorem deriv_threshold_voltage_wrt_layer_thickness (a q n es Cx Vf : ℝ) (ha : 0 < a) (hq : 0 < q) (hn : 0 < n) (hes : 0 < es) (hCx : 0 < Cx)
    (hVf : 0 < Vf) :
    deriv (fun a ↦ Vf - q * n * a / Cx - q * n * a ^ 2 / (2 * es)) a = (-q) * n * (a / es + 1 / Cx) := by
  have hder : HasDerivAt (fun a ↦ Vf - q * n * a / Cx - q * n * a ^ 2 / (2 * es)) _ a :=
    ((((hasDerivAt_id' _).const_mul (q * n)).div_const Cx).const_sub Vf).fun_sub ((((hasDerivAt_id' _).fun_pow 2).const_mul (q * n)).div_const (2 * es))
  rw [hder.deriv]
  ring

/-- When the remaining layer is thicker by d, the threshold voltage changes by −q·n·(a/es + 1/Cx)·d − q·n·d²/(2·es). -/
theorem threshold_voltage_change_for_thicker_layer (a d q n es Cx Vf VT : ℝ) (ha : 0 < a) (hd : 0 < d) (hq : 0 < q) (hn : 0 < n)
    (hes : 0 < es) (hCx : 0 < Cx) (hVf : 0 < Vf)
    (eVT : VT = Vf - q * n * a / Cx - q * n * a ^ 2 / (2 * es)) :
    Vf - q * n * (a + d) / Cx - q * n * (a + d) ^ 2 / (2 * es) - VT = (-q) * n * (a / es + 1 / Cx) * d - q * n * d ^ 2 / (2 * es) := by
  subst eVT
  ring

end ThresholdShiftWithLayerThicknessIn
